import Mathlib

/-!
# Interlayer field in a leaky two-layer dielectric under a square voltage

Two leaky dielectric layers in series, 1 (the interlayer) and 2, have thicknesses d₁, d₂, constant permittivities ε₁, ε₂ and constant ohmic conductivities σ₁, σ₂. A square voltage ±V₀ of period P drives them, and the response is periodic. Per unit area, Cᵢ = εᵢ/dᵢ and Gᵢ = σᵢ/dᵢ; the relaxation time is u = (C₁ + C₂)/(G₁ + G₂). Time t counts from a jump to +V₀.

The interlayer field is ec = (V₀/d₁)·C₂/(C₁ + C₂) for capacitive division and er = (V₀/d₁)·G₂/(G₁ + G₂) for resistive division. Further, y = t/u, th = P/(2u), a = C₂/C₁, g = G₂/G₁, kk = ε₂/ε₁ and gg = σ₂/σ₁. The variable x is 2t/P in the short-period theorem, d₁/d₂ in the thin-interlayer theorem and d₂/d₁ in the thick-interlayer theorem.
-/

open Real

namespace InterlayerFieldInALeakyTwo

/-- The interlayer field in the positive half-cycle, er + 2(ec − er)e^(−y)/(1 + e^(−th)), plus its derivative with respect to y equals the resistive field er. -/
theorem interlayer_field_satisfies_relaxation_equation (ec er y th : ℝ) (hec : 0 < ec) (her : 0 < er) (hy : 0 < y) (hth : 0 < th) :
    er + 2 * (ec - er) * exp (-y) / (1 + exp (-th)) + deriv (fun y ↦ er + 2 * (ec - er) * exp (-y) / (1 + exp (-th))) y = er := by
  have hder : HasDerivAt (fun y ↦ er + 2 * (ec - er) * exp (-y) / (1 + exp (-th))) _ y :=
    (((hasDerivAt_id' _).fun_neg.exp.const_mul (2 * (ec - er))).div_const (1 + exp (-th))).const_add er
  rw [hder.deriv]
  ring

/-- In the interlayer field, the factor multiplying ec − er has the derivative 1/2 − x with respect to th at th = 0, with the fraction x of the half-cycle held fixed. -/
theorem short_period_ramp_coefficient (x : ℝ) (hx : 0 < x) :
    deriv (fun th ↦ 2 * exp ((-x) * th) / (1 + exp (-th))) 0 = 1 / 2 - x := by
  have hder : HasDerivAt (fun th ↦ 2 * exp ((-x) * th) / (1 + exp (-th))) _ 0 :=
    (((hasDerivAt_id' _).const_mul (-x)).exp.const_mul 2).fun_div ((hasDerivAt_id' _).fun_neg.exp.const_add 1) (by positivity)
  rw [hder.deriv]
  simp
  ring

/-- The ratio er/ec, written as g(1 + a)/(a(1 + g)), exceeds 2 by (g(1 − a) − 2a)/(a(1 + g)), where a negative value means that the ratio is below 2. -/
theorem field_ratio_minus_two_in_layer_ratios (a g : ℝ) (ha : 0 < a) (hg : 0 < g) :
    g * (1 + a) / (a * (1 + g)) - 2 = (g * (1 - a) - 2 * a) / (a * (1 + g)) := by
  field_simp
  ring

/-- The ratio er/ec divided by its thin-interlayer limit gg/kk has the slope kk − gg in the thickness ratio x = d₁/d₂ at x = 0. -/
theorem thin_interlayer_slope_of_scaled_field_ratio (kk gg : ℝ) (hkk : 0 < kk) (hgg : 0 < gg) (hne : 1 + gg * 0 ≠ 0) :
    deriv (fun x ↦ (1 + kk * x) / (1 + gg * x)) 0 = kk - gg := by
  have hder : HasDerivAt (fun x ↦ (1 + kk * x) / (1 + gg * x)) _ 0 :=
    (((hasDerivAt_id' _).const_mul kk).const_add 1).fun_div (((hasDerivAt_id' _).const_mul gg).const_add 1) (by positivity)
  rw [hder.deriv]
  ring

/-- The ratio er/ec, as a function of the inverse thickness ratio x = d₂/d₁, has the slope 1/kk − 1/gg at x = 0. -/
theorem thick_interlayer_slope_of_field_ratio (kk gg : ℝ) (hkk : 0 < kk) (hgg : 0 < gg) (hne : 1 + 0 / gg ≠ 0) :
    deriv (fun x ↦ (1 + x / kk) / (1 + x / gg)) 0 = 1 / kk - 1 / gg := by
  have hder : HasDerivAt (fun x ↦ (1 + x / kk) / (1 + x / gg)) _ 0 :=
    (((hasDerivAt_id' _).div_const kk).const_add 1).fun_div (((hasDerivAt_id' _).div_const gg).const_add 1) (by positivity)
  rw [hder.deriv]
  ring

end InterlayerFieldInALeakyTwo
